import Mathlib

/-!
# Crossover of the Feᵢ and FeB carrier lifetimes in boron-doped silicon

In boron-doped silicon, iron of concentration K is either all interstitial (Feᵢ) or all paired (FeB), each with one recombination level of stationary occupation. Both levels capture electrons and holes; the only emission is of electrons from FeB. Carriers are nondegenerate, with electron density d (the excess density) and hole density P+d; the equilibrium hole density P is the same in both states. For Feᵢ, ka = 1/(σₙvₙ) and kb = 1/(σₚvₚ), with electron and hole capture cross sections σ and thermal velocities v; kc and kd are their FeB counterparts. w is the electron density with the Fermi level at the FeB level. The lifetimes are DI/(K(P+d)) for Feᵢ and sB = DB/(K(P+d)) for FeB; dx is the excess density where they cross. Their limits for d→0 and d→∞ are, respectively, li0, lih (Feᵢ) and lb0, lbh (FeB).
-/

open Real

namespace CrossoverOfTheFeAndFeb

/-- If ka + kb − kc − kd is nonzero, the difference DB − DI of the FeB and Feᵢ lifetime numerators equals this coefficient times dx − d, where dx = ((kc − ka)P + kd·w)/(ka + kb − kc − kd). -/
theorem lifetime_numerator_difference_proportional_to_distance_from_crossover (d w P ka kb kc kd DB DI dx : ℝ) (hd : 0 < d) (hw : 0 < w) (hP : 0 < P) (hka : 0 < ka)
    (hkb : 0 < kb) (hkc : 0 < kc) (hkd : 0 < kd) (hne : ka + kb - kc - kd ≠ 0)
    (eDB : DB = kc * (P + d) + kd * (w + d)) (eDI : DI = ka * (P + d) + kb * d)
    (edx : dx = ((kc - ka) * P + kd * w) / (ka + kb - kc - kd)) :
    DB - DI = (ka + kb - kc - kd) * (dx - d) := by
  subst edx eDI eDB
  field_simp
  ring

/-- The FeB lifetime is the mean of its low-injection value lb0 and its high-injection value lbh, weighted by the equilibrium hole density P and the excess density d, respectively. -/
theorem feb_lifetime_is_weighted_mean_of_limiting_lifetimes (d w P K kc kd lb0 lbh DB sB : ℝ) (hd : 0 < d) (hw : 0 < w) (hP : 0 < P) (hK : 0 < K)
    (hkc : 0 < kc) (hkd : 0 < kd) (elb0 : lb0 = (kc + kd * w / P) / K)
    (elbh : lbh = (kc + kd) / K) (eDB : DB = kc * (P + d) + kd * (w + d))
    (esB : sB = DB / (K * (P + d))) :
    sB = (P * lb0 + d * lbh) / (P + d) := by
  subst esB eDB elbh elb0
  field_simp
  ring

/-- If the two high-injection lifetimes differ, the crossover density divided by the equilibrium hole density equals the low-injection lifetime difference lb0 − li0 (FeB minus Feᵢ) divided by the high-injection difference lih − lbh (Feᵢ minus FeB). -/
theorem crossover_density_ratio_from_four_limiting_lifetimes (w P K ka kb kc kd dx lb0 lbh li0 lih : ℝ) (hw : 0 < w) (hP : 0 < P) (hK : 0 < K)
    (hka : 0 < ka) (hkb : 0 < kb) (hkc : 0 < kc) (hkd : 0 < kd) (hne : ka + kb - kc - kd ≠ 0)
    (hne1 : lih - lbh ≠ 0) (edx : dx = ((kc - ka) * P + kd * w) / (ka + kb - kc - kd))
    (elb0 : lb0 = (kc + kd * w / P) / K) (elbh : lbh = (kc + kd) / K) (eli0 : li0 = ka / K)
    (elih : lih = (ka + kb) / K) :
    dx / P = (lb0 - li0) / (lih - lbh) := by
  subst elih eli0 elbh elb0 edx
  grind

end CrossoverOfTheFeAndFeb
